import Mathlib

/-!
# Error estimates for the equal-weight rule at a first-order transition

Two phases coexist in a periodic box of volume V; a field h couples to an extensive quantity. Its densities at coexistence are xa < xb, and a cut at (xa+xb)/2 defines the peak weights W₁, W₂. Phase i, of degeneracy qᵢ, is assumed to contribute qᵢ·exp(V·gᵢ(h)) to the partition function with relative error at most ee, which also bounds the relative weight of mixed configurations. The slopes dg₁/dh, dg₂/dh stay within (xb−xa)/4 of xa, xb respectively. Chernoff bounds with field shifts ±s limit each phase's probability of lying across the cut to tt. Kk bounds the ratio of the phases' contributions, taken either way. Then ln(W₂/W₁) differs from ln(q₂/q₁) + V·(g₂−g₁) by at most

η = ln[(1+ee)/(1−ee) · (1+Kk·tt+(1+Kk)·ee)/(1−tt)].

In the last theorem, s is instead a factor scaling ee and tt together.
-/

open Real

namespace ErrorEstimatesForTheEqualWeight

/-- The exponent in the Chernoff bound for phase 1 lying above the cut, formed from the cut (xa+xb)/2 and the upper slope bound xa + (xb−xa)/4, equals −s·V·(xb−xa)/4. -/
theorem chernoff_exponent_phase_one (V xa xb s : ℝ) (hV : 0 < V) (hxa : 0 < xa) (hxb : 0 < xb) (hs : 0 < s) :
    (-s) * V * (xa + xb) / 2 + V * s * (xa + (xb - xa) / 4) = (-s) * V * (xb - xa) / 4 := by
  ring

/-- The exponent in the Chernoff bound for phase 2 lying at or below the cut, formed from the cut (xa+xb)/2 and the lower slope bound xb − (xb−xa)/4, also equals −s·V·(xb−xa)/4. -/
theorem chernoff_exponent_phase_two (V xa xb s : ℝ) (hV : 0 < V) (hxa : 0 < xa) (hxb : 0 < xb) (hs : 0 < s) :
    s * V * (xa + xb) / 2 - V * s * (xb - (xb - xa) / 4) = (-s) * V * (xb - xa) / 4 := by
  ring

/-- With ee and tt replaced by s·ee and s·tt and Kk held fixed, the derivative of the error bound η with respect to s at s = 0 is (3+Kk)·ee + (1+Kk)·tt. This is the term of η of first order in ee and tt. -/
theorem log_weight_ratio_error_bound_first_order (ee tt Kk : ℝ) (hee : 0 < ee) (htt : 0 < tt) (hKk : 0 < Kk) (hne : 1 - 0 * tt ≠ 0)
    (hne1 : 1 - 0 * ee ≠ 0) :
    deriv (fun s ↦ log ((1 + s * ee) / (1 - s * ee) * (1 + Kk * s * tt + (1 + Kk) * s * ee) / (1 - s * tt))) 0 = (3 + Kk) * ee + (1 + Kk) * tt := by
  have hder : HasDerivAt (fun s ↦ log ((1 + s * ee) / (1 - s * ee) * (1 + Kk * s * tt + (1 + Kk) * s * ee) / (1 - s * tt))) _ 0 :=
    ((((((hasDerivAt_id' _).mul_const ee).const_add 1).fun_div (((hasDerivAt_id' _).mul_const ee).const_sub 1) (by positivity)).fun_mul (((((hasDerivAt_id' _).const_mul Kk).mul_const tt).const_add 1).fun_add (((hasDerivAt_id' _).const_mul (1 + Kk)).mul_const ee))).fun_div (((hasDerivAt_id' _).mul_const tt).const_sub 1) (by positivity)).log (by positivity)
  rw [hder.deriv]
  ring

end ErrorEstimatesForTheEqualWeight
